import Mathlib

/-!
# Loss of free zinc to hydrogen chloride

In the growth gas for zinc-doped InGaAs, Zn + 2 HCl = ZnCl₂ + H₂ equilibrates among ideal gases at fixed temperature and volume. Pt is the fixed total pressure of Zn and ZnCl₂, y and H are the equilibrium pressures of HCl and H₂, and q is the equilibrium constant Kp (an inverse pressure). The ratio of bound to free zinc is r = q·y²/H, so the free zinc pressure is Pt/(1 + r); the theorems start from this expression. The acceptor concentration is assumed proportional to it, with a constant coefficient.

Cc is the summed pressure of HCl, InCl and GaCl before zinc reacts, and the conversion x is the fraction of Cc present as InCl and GaCl, whose pressures stay unchanged as zinc equilibrates. For dilute zinc, y is taken as (1 − x)·Cc. The function log is the natural logarithm.
-/

open Real

namespace LossOfFreeZincToHydrogen

/-- At fixed q, H and Pt, the HCl pressure y times the derivative with respect to y of the logarithm of the free zinc pressure Pt/(1 + r) equals −2r/(1 + r), where r = q·y²/H. -/
theorem local_exponent_of_free_zinc_in_hcl_pressure (q y H Pt : ℝ) (hq : 0 < q) (hy : 0 < y) (hH : 0 < H) (hPt : 0 < Pt) :
    y * deriv (fun y ↦ log (Pt / (1 + q * y ^ 2 / H))) y = (-2) * (q * y ^ 2 / H) / (1 + q * y ^ 2 / H) := by
  have hder : HasDerivAt (fun y ↦ log (Pt / (1 + q * y ^ 2 / H))) _ y :=
    ((hasDerivAt_const _ Pt).fun_div (((((hasDerivAt_id' _).fun_pow 2).const_mul q).div_const H).const_add 1) (by positivity)).log (by positivity)
  rw [hder.deriv]
  field_simp
  ring

/-- At fixed q, H, Cc and Pt, the derivative with respect to the conversion x of the logarithm of the free zinc pressure Pt/(1 + r), with r = q·(1 − x)²·Cc²/H for dilute zinc, equals 2r/[(1 + r)(1 − x)] for x > 0 and x ≠ 1. -/
theorem derivative_of_log_free_zinc_in_hcl_conversion (q H Cc Pt x : ℝ) (hq : 0 < q) (hH : 0 < H) (hCc : 0 < Cc) (hPt : 0 < Pt) (hx : 0 < x)
    (hne : 1 + q * (1 - x) ^ 2 * Cc ^ 2 / H ≠ 0)
    (hne1 : (1 + q * (1 - x) ^ 2 * Cc ^ 2 / H) * (1 - x) ≠ 0) :
    deriv (fun x ↦ log (Pt / (1 + q * (1 - x) ^ 2 * Cc ^ 2 / H))) x = 2 * (q * (1 - x) ^ 2 * Cc ^ 2 / H) / ((1 + q * (1 - x) ^ 2 * Cc ^ 2 / H) * (1 - x)) := by
  have hder : HasDerivAt (fun x ↦ log (Pt / (1 + q * (1 - x) ^ 2 * Cc ^ 2 / H))) _ x :=
    ((hasDerivAt_const _ Pt).fun_div (((((((hasDerivAt_id' _).const_sub 1).fun_pow 2).const_mul q).mul_const (Cc ^ 2)).div_const H).const_add 1) hne).log (by positivity)
  rw [hder.deriv]
  field_simp
  ring

end LossOfFreeZincToHydrogen
